import Mathlib

/-!
# Overlap penalty for two simultaneously optimised states: identities of the mixed regime

Two normalised trial states Ψa, Ψb minimise O = wa·E[Ψa] + wb·E[Ψb] + ls·|⟨Ψa|Ψb⟩|². Here E is the energy expectation, ls>0 the penalty strength, and wa≥wb>0 are weights with difference dw = wa−wb (written as 0 for equal weights). The Hamiltonian's two lowest eigenstates Ψ0, Ψ1 in one symmetry sector have energies E0, E1 and gap Ds = E1−E0 > 0.

Let Dd = wa·wb·Ds−(wa−wb)·ls and lms = Ds·wa·wb/(wa+wb). For ls≤lms both states collapse onto Ψ0. For ls>lms and Dd>0, the mixed regime, both are superpositions of Ψ0 and Ψ1. This regime's closed formulas are taken as given for the ground-state weight pst = |⟨Ψ0|Ψb⟩|², the excited-state weight qst = |⟨Ψ1|Ψa⟩|², the squared overlap sst = |⟨Ψa|Ψb⟩|², and gst, the minimum of O minus (wa·E0+wb·E1). The energies are E[Ψa] = E0+qst·Ds and E[Ψb] = E1−pst·Ds.
-/

open Real

namespace OverlapPenaltyForTwoSimultaneouslyOptimised

/-- For wa > wb, the mixed-regime formulas are consistent: the weighted energy shifts Ds·(wa·qst − wb·pst) and the penalty ls·sst add up to gst = −Dd²/(4·wa·wb·ls). -/
theorem mixed_energy_shifts_plus_penalty_eq_minimum_formula (Ds ls wb dw wa Dd gst pst qst sst : ℝ) (hDs : 0 < Ds) (hls : 0 < ls) (hwb : 0 < wb)
    (hdw : 0 < dw) (ewa : wa = wb + dw) (eDd : Dd = wa * wb * Ds - (wa - wb) * ls)
    (egst : gst = (-Dd ^ 2) / (4 * wa * wb * ls))
    (epst : pst = Dd * (wa * wb * Ds + (wa + wb) * ls) / (4 * wa * wb ^ 2 * Ds * ls))
    (eqst : qst = Dd * ((wa + wb) * ls - wa * wb * Ds) / (4 * wa ^ 2 * wb * Ds * ls))
    (esst : sst = Dd * (wa * wb * Ds + (wa - wb) * ls) / (4 * wa * wb * ls ^ 2)) :
    Ds * (wa * qst - wb * pst) + ls * sst = gst := by
  subst esst eqst epst egst eDd ewa
  field_simp
  ring

/-- For wa > wb, the mixed-regime formula for the ground-state weight of Ψb equals 1 at the penalty strength lms. -/
theorem ground_state_weight_eq_one_at_collapse_boundary (Ds wb dw wa lms : ℝ) (hDs : 0 < Ds) (hwb : 0 < wb) (hdw : 0 < dw) (ewa : wa = wb + dw)
    (elms : lms = Ds * wa * wb / (wa + wb)) :
    ((wb + dw) * wb * Ds - (wb + dw - wb) * lms) * ((wb + dw) * wb * Ds + (wb + dw + wb) * lms) / (4 * (wb + dw) * wb ^ 2 * Ds * lms) = 1 := by
  subst elms ewa
  field_simp
  ring

/-- For wa > wb, the mixed-regime formula for the squared overlap of Ψa and Ψb equals 1 at the penalty strength lms. -/
theorem squared_overlap_eq_one_at_collapse_boundary (Ds wb dw wa lms : ℝ) (hDs : 0 < Ds) (hwb : 0 < wb) (hdw : 0 < dw) (ewa : wa = wb + dw)
    (elms : lms = Ds * wa * wb / (wa + wb)) :
    ((wb + dw) * wb * Ds - (wb + dw - wb) * lms) * ((wb + dw) * wb * Ds + (wb + dw - wb) * lms) / (4 * (wb + dw) * wb * lms ^ 2) = 1 := by
  subst elms ewa
  field_simp
  ring

/-- For wa > wb and penalty strength lms, the mixed-regime formula for the minimum of O minus (wa·E0 + wb·E1) equals lms − wb·Ds, the value when both states are Ψ0. -/
theorem mixed_minimum_eq_collapsed_value_at_boundary (Ds wb dw wa lms : ℝ) (hDs : 0 < Ds) (hwb : 0 < wb) (hdw : 0 < dw) (ewa : wa = wb + dw)
    (elms : lms = Ds * wa * wb / (wa + wb)) :
    (-((wb + dw) * wb * Ds - (wb + dw - wb) * lms) ^ 2) / (4 * (wb + dw) * wb * lms) = lms - wb * Ds := by
  subst elms ewa
  field_simp
  ring

/-- For equal weights, the mixed-regime formula for the squared overlap reduces to (wb·Ds/(2·ls))². -/
theorem squared_overlap_at_equal_weights (Ds ls wb : ℝ) (hDs : 0 < Ds) (hls : 0 < ls) (hwb : 0 < wb)
    (hne : 4 * (wb + 0) * wb * ls ^ 2 ≠ 0) :
    ((wb + 0) * wb * Ds - (wb + 0 - wb) * ls) * ((wb + 0) * wb * Ds + (wb + 0 - wb) * ls) / (4 * (wb + 0) * wb * ls ^ 2) = (wb * Ds / (2 * ls)) ^ 2 := by
  field_simp
  ring

/-- For equal weights, the mixed-regime formula for the energy of Ψa above E0, the gap times the excited-state weight of Ψa, reduces to Ds/2 − wb·Ds²/(4·ls). -/
theorem energy_of_state_a_at_equal_weights (Ds ls wb : ℝ) (hDs : 0 < Ds) (hls : 0 < ls) (hwb : 0 < wb)
    (hne : 4 * (wb + 0) ^ 2 * wb * Ds * ls ≠ 0) :
    Ds * (((wb + 0) * wb * Ds - (wb + 0 - wb) * ls) * ((wb + 0 + wb) * ls - (wb + 0) * wb * Ds) / (4 * (wb + 0) ^ 2 * wb * Ds * ls)) = Ds / 2 - wb * Ds ^ 2 / (4 * ls) := by
  field_simp
  ring

/-- For equal weights, the mixed-regime formula for the energy of Ψb above E0, Ds·(1 − pst), reduces to Ds/2 − wb·Ds²/(4·ls), the same value as for Ψa. -/
theorem energy_of_state_b_at_equal_weights (Ds ls wb : ℝ) (hDs : 0 < Ds) (hls : 0 < ls) (hwb : 0 < wb)
    (hne : 4 * (wb + 0) * wb ^ 2 * Ds * ls ≠ 0) :
    Ds * (1 - ((wb + 0) * wb * Ds - (wb + 0 - wb) * ls) * ((wb + 0) * wb * Ds + (wb + 0 + wb) * ls) / (4 * (wb + 0) * wb ^ 2 * Ds * ls)) = Ds / 2 - wb * Ds ^ 2 / (4 * ls) := by
  field_simp
  ring

end OverlapPenaltyForTwoSimultaneouslyOptimised
